import Mathlib

/-!
# Centroid and quasi-centroid radii of a ring polymer for a harmonic bond

A bond with reduced mass m and potential V(r) = ½mω²(r−R)² is represented, at inverse temperature β, by a ring polymer small compared with R. The centroid radius x is the length of the mean bead vector; the quasi-centroid radius r̄ is the mean bead radius.

Symbols: r1, r2, r3 are three bead radii, rm3 their mean; Rs = R; uu = u = βħω; ee = ε = βħ²/(mR²); sd = s counts directions transverse to the bond; xi = ξ = r̄/R; AA is the coefficient γ below.

Taken as given: at fixed x, transverse ring mode n has inverse variance proportional to 4π²n²+a², where a² = u²(1−R/x). The centroid stretch frequency, defined by the thermal width of x, obeys ω_c/ω = 1/√(1+sε/12+sεu²/1440) to first order in ε. The quasi-centroid potential of mean force, multiplied by β, is βV+γε/ξ²+…, where βV has curvature u²/ε in ξ.
-/

open Real

namespace CentroidAndQuasiCentroidRadiiOf

/-- For three beads, the mean square deviation of the radii from the bond length R equals the squared deviation of the quasi-centroid radius from R plus the mean square deviation of the radii from the quasi-centroid radius. -/
theorem three_bead_mean_square_stretch_splits (r1 r2 r3 Rs rm3 : ℝ) (hr1 : 0 < r1) (hr2 : 0 < r2) (hr3 : 0 < r3) (hRs : 0 < Rs)
    (erm3 : rm3 = (r1 + r2 + r3) / 3) :
    ((r1 - Rs) ^ 2 + (r2 - Rs) ^ 2 + (r3 - Rs) ^ 2) / 3 = (rm3 - Rs) ^ 2 + ((r1 - rm3) ^ 2 + (r2 - rm3) ^ 2 + (r3 - rm3) ^ 2) / 3 := by
  subst erm3
  ring

/-- At the centroid radius given by x/R = 1/(1 + 4π²/u²), the quantity a² = u²(1 − R/x) equals −4π², the value at which the inverse variance of the lowest transverse mode vanishes. -/
theorem a_squared_at_lowest_transverse_mode_threshold (uu : ℝ) (huu : 0 < uu) :
    uu ^ 2 * (1 - 1 / (1 / (1 + 4 * π ^ 2 / uu ^ 2))) = (-4) * π ^ 2 := by
  field_simp
  ring

/-- At fixed u, the derivative with respect to ε of the centroid frequency ratio 1/√(1 + sε/12 + sεu²/1440) is −s(1 + u²/120)/24 at ε = 0. -/
theorem centroid_frequency_ratio_first_order_coefficient (uu sd : ℝ) (huu : 0 < uu) (hsd : 0 < sd)
    (hne : √(1 + sd * 0 / 12 + sd * 0 * uu ^ 2 / 1440) ≠ 0) :
    deriv (fun ee ↦ 1 / √(1 + sd * ee / 12 + sd * ee * uu ^ 2 / 1440)) 0 = (-sd) * (1 + uu ^ 2 / 120) / 24 := by
  have hder : HasDerivAt (fun ee ↦ 1 / √(1 + sd * ee / 12 + sd * ee * uu ^ 2 / 1440)) _ 0 :=
    (hasDerivAt_const _ 1).fun_div ((((((hasDerivAt_id' _).const_mul sd).div_const 12).const_add 1).fun_add ((((hasDerivAt_id' _).const_mul sd).mul_const (uu ^ 2)).div_const 1440)).sqrt (by positivity)) (by positivity)
  rw [hder.deriv]
  simp
  ring

/-- For γ > 0, minus the slope of the correction γε/ξ² at ξ = 1, divided by the harmonic curvature u²/ε, equals 2γε²/u². This ratio is the linearized shift of the minimum of the quasi-centroid potential of mean force, in units of R. -/
theorem quasi_centroid_minimum_shift_estimate_quadratic_in_epsilon (uu ee AA : ℝ) (huu : 0 < uu) (hee : 0 < ee) (hAA : 0 < AA) :
    (-deriv (fun xi ↦ AA * ee / xi ^ 2) 1) * ee / uu ^ 2 = 2 * AA * ee ^ 2 / uu ^ 2 := by
  have hder : HasDerivAt (fun xi ↦ AA * ee / xi ^ 2) _ 1 :=
    (hasDerivAt_const _ (AA * ee)).fun_div ((hasDerivAt_id' _).fun_pow 2) (by positivity)
  rw [hder.deriv]
  ring

end CentroidAndQuasiCentroidRadiiOf
